import Mathlib

/-!
# Pinhole-initiated etching of a protected copper film

A copper film in an etching vapour is protected by an organic monolayer, the skin. Point pinholes lie at random (a Poisson pattern), ns per unit area. From time zero each opens into a disc whose radius grows at constant speed vs. Uncovered copper recedes at constant rate rs, and the film is not pierced. The elapsed time is ts.

The probability that no pinhole lies within distance rho of a given point is exp(−π·ns·rho²), and ps is the probability density of the nearest-pinhole distance at rho. The mean open fraction of the surface is ths, the mean length of skin edge per unit area is Ls, and taus = 1/(2·vs·√ns) is the effective delay of the mean copper loss. The formulas for ps, ths, Ls and taus enter as hypotheses; ns, vs, rs, ts and rho are positive.
-/

open Real

namespace PinholeInitiatedEtchingOfAProtected

/-- Minus the derivative with respect to rho of the empty-circle probability exp(−π·ns·rho²) equals the nearest-pinhole density ps = 2π·ns·rho·exp(−π·ns·rho²). -/
theorem nearest_pinhole_density_eq_neg_deriv_empty_circle_probability (ns rho ps : ℝ) (hns : 0 < ns) (hrho : 0 < rho)
    (eps : ps = 2 * π * ns * rho * exp ((-π) * ns * rho ^ 2)) :
    -deriv (fun rho ↦ exp ((-π) * ns * rho ^ 2)) rho = ps := by
  subst eps
  have hder : HasDerivAt (fun rho ↦ exp ((-π) * ns * rho ^ 2)) _ rho :=
    (((hasDerivAt_id' _).fun_pow 2).const_mul ((-π) * ns)).exp
  rw [hder.deriv]
  ring

/-- The time derivative of the open fraction ths = 1 − exp(−π·ns·vs²·ts²) equals the opening speed vs times the edge length per unit area Ls = 2π·ns·vs·ts·(1 − ths). -/
theorem open_fraction_rate_eq_speed_mul_edge_length (ns vs ts ths Ls : ℝ) (hns : 0 < ns) (hvs : 0 < vs) (hts : 0 < ts)
    (eths : ths = 1 - exp ((-π) * ns * vs ^ 2 * ts ^ 2))
    (eLs : Ls = 2 * π * ns * vs * ts * (1 - ths)) :
    deriv (fun ts ↦ 1 - exp ((-π) * ns * vs ^ 2 * ts ^ 2)) ts = vs * Ls := by
  subst eLs eths
  have hder : HasDerivAt (fun ts ↦ 1 - exp ((-π) * ns * vs ^ 2 * ts ^ 2)) _ ts :=
    (((hasDerivAt_id' _).fun_pow 2).const_mul ((-π) * ns * vs ^ 2)).exp.const_sub 1
  rw [hder.deriv]
  ring

/-- The nearest-pinhole density, evaluated at the disc radius vs·ts, equals the edge length per unit area Ls = 2π·ns·vs·ts·(1 − ths), where ths = 1 − exp(−π·ns·vs²·ts²). -/
theorem nearest_pinhole_density_at_disc_radius_eq_edge_length (ns vs ts ths Ls : ℝ) (hns : 0 < ns) (hvs : 0 < vs) (hts : 0 < ts)
    (eths : ths = 1 - exp ((-π) * ns * vs ^ 2 * ts ^ 2))
    (eLs : Ls = 2 * π * ns * vs * ts * (1 - ths)) :
    2 * π * ns * (vs * ts) * exp ((-π) * ns * (vs * ts) ^ 2) = Ls := by
  subst eLs eths
  ring

/-- The loss of bare copper, rs·ts, divided by the mean loss π·ns·vs²·rs·ts³/3 from conical pits counted as if they did not overlap, equals 12·taus²/(π·ts²). -/
theorem ratio_of_bare_loss_to_nonoverlapping_pit_loss (ns vs rs ts taus : ℝ) (hns : 0 < ns) (hvs : 0 < vs) (hrs : 0 < rs) (hts : 0 < ts)
    (etaus : taus = 1 / (2 * vs * √ns)) :
    rs * ts / (π * ns * vs ^ 2 * rs * ts ^ 3 / 3) = 12 * taus ^ 2 / (π * ts ^ 2) := by
  subst etaus
  field_simp
  rw [Real.sq_sqrt (by positivity)]
  ring

end PinholeInitiatedEtchingOfAProtected
